import Mathlib

/-!
# Derivatives of the ionization coefficient and the ionization per volt in a Paschen model

A gas at pressure p fills the gap between two parallel plates, with a uniform electric field E between them. The ionization coefficient α is the number of ionizing collisions per electron and per unit length along the field. It is modelled as α/p = A · exp(−b/x), where x = E/p is the reduced field and A and b are positive constants. The function exp(−b/x) is therefore α/p in units of A.

The symbol sc = b/x is the inverse reduced field in units of 1/b. The ionization per volt is α/E, and its greatest value in this model is A/(e·b), where e is Euler's number. Divided by this value, α/E becomes sc · exp(1 − sc).
-/

open Real

namespace DerivativesOfTheIonizationCoefficientAnd

/-- The derivative of the scaled ionization coefficient exp(−b/x) with respect to the reduced field x is b · exp(−b/x) / x². -/
theorem deriv_scaled_ionization_coefficient (x b : ℝ) (hx : 0 < x) (hb : 0 < b) :
    deriv (fun x ↦ exp ((-b) / x)) x = b * exp ((-b) / x) / x ^ 2 := by
  have hder : HasDerivAt (fun x ↦ exp ((-b) / x)) _ x :=
    ((hasDerivAt_const _ (-b)).fun_div (hasDerivAt_id' _) (by positivity)).exp
  rw [hder.deriv]
  ring

/-- The ionization per volt relative to its greatest value, sc · exp(1 − sc), has the derivative (1 − sc) · exp(1 − sc) with respect to sc. -/
theorem deriv_relative_ionization_per_volt (sc : ℝ) (hsc : 0 < sc) :
    deriv (fun sc ↦ sc * exp (1 - sc)) sc = (1 - sc) * exp (1 - sc) := by
  have hder : HasDerivAt (fun sc ↦ sc * exp (1 - sc)) _ sc :=
    (hasDerivAt_id' _).fun_mul ((hasDerivAt_id' _).const_sub 1).exp
  rw [hder.deriv]
  ring

end DerivativesOfTheIonizationCoefficientAnd
